import Mathlib

/-!
# Hartree–Fock pair density and decay constants of the Coulomb hole at large separation

The Coulomb hole is the correlated distribution of electron–electron distances u in an atom minus its restricted Hartree–Fock counterpart. Atomic units are used.

For a 1s²2s² determinant with real orbitals, g1 and g2 are the 1s orbital's values at positions 1 and 2; v1 and v2 are those of the 2s orbital. The density matrix is γ(i,j) = 2·gi·gj + 2·vi·vj, and the pair density is ½γ(1,1)γ(2,2) − ¼γ(1,2)².

Assume that, with one electron far away, the correlated ground state factorises into that electron's amplitude and the ground state of a positive ion whose electrons are bound more tightly. Up to powers of u, the correlated and Hartree–Fock distributions then decay as exp(−2κu) and exp(−2κ₀u). Here κ = √(2a) and κ₀ = √(2b), where a = I is the ionisation energy and b = −ε_H is minus the highest occupied orbital energy.
-/

open Real

namespace HartreeFockPairDensityAndDecay

/-- For two doubly occupied real orbitals, the pair density ½γ(1,1)γ(2,2) − ¼γ(1,2)² multiplies out to one term for the pair in each orbital, two direct terms between the orbitals with coefficient 2 each, and the exchange term −2·g1·v1·g2·v2. -/
theorem hartree_fock_pair_density_two_orbital_expansion (g1 g2 v1 v2 : ℝ) :
    (2 * g1 ^ 2 + 2 * v1 ^ 2) * (2 * g2 ^ 2 + 2 * v2 ^ 2) / 2 - (2 * g1 * g2 + 2 * v1 * v2) ^ 2 / 4 = g1 ^ 2 * g2 ^ 2 + v1 ^ 2 * v2 ^ 2 + 2 * g1 ^ 2 * v2 ^ 2 + 2 * v1 ^ 2 * g2 ^ 2 - 2 * g1 * v1 * g2 * v2 := by
  ring

/-- For positive I and −ε_H, the difference 2(κ − κ₀) between the correlated and Hartree–Fock decay constants equals 4(I + ε_H)/(κ + κ₀). -/
theorem decay_constant_difference_eq_energy_difference_quotient (a b : ℝ) (ha : 0 < a) (hb : 0 < b) :
    2 * (√(2 * a) - √(2 * b)) = 4 * (a - b) / (√(2 * a) + √(2 * b)) := by
  grind

end HartreeFockPairDensityAndDecay
